import Mathlib

/-!
# Signal-to-offset ratio of a sense amplifier and the width of its transistors

A sense amplifier is a cross-coupled pair of equal transistors, each of width W and gate length L. It adds the capacitance g·W to a bitline, with g independent of voltage and width. A cell capacitor Cs at voltage Vs is joined to the bitline, which has wiring capacitance Cb and floats at the precharge voltage Vp. Charge is conserved, and the reference bitline stays at Vp.

The signal, the voltage difference between the two bitlines, is q / (C0 + g·W), with signal charge q = Cs·(Vs − Vp) and fixed capacitance C0 = Cs + Cb. The offset, the threshold difference of the two transistors, has standard deviation A / √(W·L), where A is the matching coefficient of the pair. The signal divided by this standard deviation is called ratio. P0 is the fixed capacitance before the wiring is shortened.
-/

open Real

namespace SignalToOffsetRatioOfA

/-- With the final common voltage Vp + Cs·(Vs − Vp) / (Cs + Cb + g·W), the total charge on cell and bitline is the same after they are joined as before. -/
theorem final_bitline_voltage_conserves_charge (W g Cs Cb Vs Vp : ℝ) (hW : 0 < W) (hg : 0 < g) (hCs : 0 < Cs) (hCb : 0 < Cb)
    (hVs : 0 < Vs) (hVp : 0 < Vp) :
    Cs * Vs + (Cb + g * W) * Vp = (Cs + Cb + g * W) * (Vp + Cs * (Vs - Vp) / (Cs + Cb + g * W)) := by
  field_simp
  ring

/-- The logarithmic slope of the signal-to-offset ratio with respect to the width W is one half minus the transistors' share of the total capacitance. -/
theorem log_slope_of_signal_to_offset_ratio (q W L A C0 g ratio : ℝ) (hq : 0 < q) (hW : 0 < W) (hL : 0 < L) (hA : 0 < A)
    (hC0 : 0 < C0) (hg : 0 < g) (eratio : ratio = q * √(W * L) / (A * (C0 + g * W))) :
    deriv (fun W ↦ q * √(W * L) / (A * (C0 + g * W))) W * W / ratio = 1 / 2 - g * W / (C0 + g * W) := by
  subst eratio
  have hder : HasDerivAt (fun W ↦ q * √(W * L) / (A * (C0 + g * W))) _ W :=
    ((((hasDerivAt_id' _).mul_const L).sqrt (by positivity)).const_mul q).fun_div ((((hasDerivAt_id' _).const_mul g).const_add C0).const_mul A) (by positivity)
  rw [hder.deriv]
  field_simp
  rw [Real.sq_sqrt (by positivity)]
  ring

/-- The derivative of the signal-to-offset ratio with respect to the width is zero at the width C0 / g, where the pair adds as much capacitance as the fixed capacitance C0. -/
theorem ratio_stationary_at_equal_capacitances (q L A C0 g : ℝ) (hq : 0 < q) (hL : 0 < L) (hA : 0 < A) (hC0 : 0 < C0) (hg : 0 < g) :
    deriv (fun W ↦ q * √(W * L) / (A * (C0 + g * W))) (C0 / g) = 0 := by
  have hder : HasDerivAt (fun W ↦ q * √(W * L) / (A * (C0 + g * W))) _ (C0 / g) :=
    ((((hasDerivAt_id' _).mul_const L).sqrt (by positivity)).const_mul q).fun_div ((((hasDerivAt_id' _).const_mul g).const_add C0).const_mul A) (by positivity)
  rw [hder.deriv]
  grind

/-- For a pair of width P0 / g, halving the fixed capacitance from P0 to P0 / 2 at the same signal charge raises the signal-to-offset ratio by the factor 4/3. -/
theorem ratio_gain_from_halved_fixed_capacitance (q L A g P0 : ℝ) (hq : 0 < q) (hL : 0 < L) (hA : 0 < A) (hg : 0 < g) (hP0 : 0 < P0) :
    q * √(P0 / g * L) / (A * (P0 / 2 + g * (P0 / g))) / (q * √(P0 / g * L) / (A * (P0 + g * (P0 / g)))) = 4 / 3 := by
  field_simp
  ring

end SignalToOffsetRatioOfA
